import Mathlib

/-!
# Electromigration void growth at a via: sensitivity to transmission and temperature

Electromigration drives atoms from a bus through a via, which transmits a fraction ts, into a line. At constant current, neglecting stress gradients, a line-spanning void reaches length L after the time L/(Bj(ss − ts·sb)), provided ss > ts·sb. Here j is the line's current density and B the cap-interface transport coefficient. The transport factors of line and bus are ss = 1/h + βn and sb = 1/H + β/d, with thicknesses h and H, grain boundaries per unit width n and 1/d, and β the ratio of grain-boundary to cap-interface transport coefficients.

For a bamboo line (n = 0), the void growth rate contains the factor 1 − β/βc, where supply balances loss at β = βc. With β following an Arrhenius law of activation energy ΔE, β/βc = exp(−es(1/x − 1/xs)), where x is the temperature, xs the balance temperature and es = ΔE/k_B.
-/

open Real

namespace ElectromigrationVoidGrowthAtAVia

/-- For positive transport factors ss and sb, the void time in units of L/(Bj), 1/(ss − ts·sb), has derivative sb/ss² with respect to the transmitted fraction ts at ts = 0, the fully blocking liner. -/
theorem void_time_slope_in_transmission_at_blocking_liner (ss sb : ℝ) (hss : 0 < ss) (hsb : 0 < sb) (hne : ss - 0 * sb ≠ 0) :
    deriv (fun ts ↦ 1 / (ss - ts * sb)) 0 = sb / ss ^ 2 := by
  have hder : HasDerivAt (fun ts ↦ 1 / (ss - ts * sb)) _ 0 :=
    (hasDerivAt_const _ 1).fun_div (((hasDerivAt_id' _).mul_const sb).const_sub ss) (by positivity)
  rw [hder.deriv]
  ring

/-- For positive xs and es, minus the derivative of the factor 1 − β/βc = 1 − exp(−es(1/x − 1/xs)) with respect to the temperature x equals es/xs² at the balance temperature x = xs. -/
theorem growth_factor_slope_at_balance_temperature (xs es : ℝ) (hxs : 0 < xs) (hes : 0 < es) :
    -deriv (fun x ↦ 1 - exp ((-es) * (1 / x - 1 / xs))) xs = es / xs ^ 2 := by
  have hder : HasDerivAt (fun x ↦ 1 - exp ((-es) * (1 / x - 1 / xs))) _ xs :=
    ((((hasDerivAt_const _ 1).fun_div (hasDerivAt_id' _) (by positivity)).sub_const (1 / xs)).const_mul (-es)).exp.const_sub 1
  rw [hder.deriv]
  simp
  ring

end ElectromigrationVoidGrowthAtAVia
